import Mathlib

/-!
# Diffusion coefficient and recombination velocity from two Schottky currents

Electrons cross a Schottky barrier in steady state, by drift and diffusion to the barrier top and then by emission into the metal. They are nondegenerate, with constant diffusion coefficient QD and recombination velocity QR at the top. Image force, tunnelling and recombination inside the barrier are neglected.

For the biases Vᵢ (i = 1, 2), sᵢ is the integral of exp([E_c(x) − qφ_B]/kT) over the depletion layer, a length, with band edge E_c and barrier height φ_B. The reciprocal velocity wᵢ = q·n₀·(exp(qVᵢ/kT) − 1)/Jᵢ contains the current density Jᵢ and the equilibrium electron density n₀ at the top. From wᵢ = 1/QR + sᵢ/QD follow QD = (s1 − s2)/(w1 − w2) and QR = (s1 − s2)/(s1·w2 − s2·w1). The factor lam rescales both lengths. A sensitivity to Jᵢ is the relative change of a result per relative change of Jᵢ, to first order, and equals −wᵢ times the derivative with respect to wᵢ, divided by the result.
-/

open Real

namespace DiffusionCoefficientAndRecombinationVelocityFrom

/-- Multiplying both barrier integrals by the same positive factor leaves the inferred recombination velocity unchanged, at fixed reciprocal velocities. -/
theorem recombination_velocity_invariant_under_barrier_integral_scaling (s1 s2 w1 w2 lam : ℝ) (hs1 : 0 < s1) (hs2 : 0 < s2) (hw1 : 0 < w1) (hw2 : 0 < w2)
    (hlam : 0 < lam) (hne : lam * s1 * w2 - lam * s2 * w1 ≠ 0) (hne1 : s1 * w2 - s2 * w1 ≠ 0) :
    (lam * s1 - lam * s2) / (lam * s1 * w2 - lam * s2 * w1) = (s1 - s2) / (s1 * w2 - s2 * w1) := by
  field_simp

/-- The sensitivity of the inferred diffusion coefficient to the first current is w1/(w1 − w2), with the barrier integrals and the second reciprocal velocity held fixed. -/
theorem diffusion_coefficient_sensitivity_to_first_current (s1 s2 w1 w2 QD : ℝ) (hs1 : 0 < s1) (hs2 : 0 < s2) (hw1 : 0 < w1) (hw2 : 0 < w2)
    (hne : w1 - w2 ≠ 0) (hne1 : QD ≠ 0) (eQD : QD = (s1 - s2) / (w1 - w2)) :
    (-w1) * deriv (fun w1 ↦ (s1 - s2) / (w1 - w2)) w1 / QD = w1 / (w1 - w2) := by
  subst eQD
  have hder : HasDerivAt (fun w1 ↦ (s1 - s2) / (w1 - w2)) _ w1 :=
    (hasDerivAt_const _ (s1 - s2)).fun_div ((hasDerivAt_id' _).sub_const w2) hne
  rw [hder.deriv]
  grind

/-- The sensitivity of the inferred diffusion coefficient to the second current is −w2/(w1 − w2), with the barrier integrals and the first reciprocal velocity held fixed. -/
theorem diffusion_coefficient_sensitivity_to_second_current (s1 s2 w1 w2 QD : ℝ) (hs1 : 0 < s1) (hs2 : 0 < s2) (hw1 : 0 < w1) (hw2 : 0 < w2)
    (hne : w1 - w2 ≠ 0) (hne1 : QD ≠ 0) (eQD : QD = (s1 - s2) / (w1 - w2)) :
    (-w2) * deriv (fun w2 ↦ (s1 - s2) / (w1 - w2)) w2 / QD = (-w2) / (w1 - w2) := by
  subst eQD
  have hder : HasDerivAt (fun w2 ↦ (s1 - s2) / (w1 - w2)) _ w2 :=
    (hasDerivAt_const _ (s1 - s2)).fun_div ((hasDerivAt_id' _).const_sub w1) hne
  rw [hder.deriv]
  grind

/-- The sensitivity of the inferred recombination velocity to the first current is −s2·w1/(s1·w2 − s2·w1), with the barrier integrals and the second reciprocal velocity held fixed. -/
theorem recombination_velocity_sensitivity_to_first_current (s1 s2 w1 w2 QR : ℝ) (hs1 : 0 < s1) (hs2 : 0 < s2) (hw1 : 0 < w1) (hw2 : 0 < w2)
    (hne : s1 * w2 - s2 * w1 ≠ 0) (hne1 : QR ≠ 0)
    (eQR : QR = (s1 - s2) / (s1 * w2 - s2 * w1)) :
    (-w1) * deriv (fun w1 ↦ (s1 - s2) / (s1 * w2 - s2 * w1)) w1 / QR = (-s2) * w1 / (s1 * w2 - s2 * w1) := by
  subst eQR
  have hder : HasDerivAt (fun w1 ↦ (s1 - s2) / (s1 * w2 - s2 * w1)) _ w1 :=
    (hasDerivAt_const _ (s1 - s2)).fun_div (((hasDerivAt_id' _).const_mul s2).const_sub (s1 * w2)) hne
  rw [hder.deriv]
  grind

/-- The sensitivity of the inferred recombination velocity to the second current is s1·w2/(s1·w2 − s2·w1), with the barrier integrals and the first reciprocal velocity held fixed. -/
theorem recombination_velocity_sensitivity_to_second_current (s1 s2 w1 w2 QR : ℝ) (hs1 : 0 < s1) (hs2 : 0 < s2) (hw1 : 0 < w1) (hw2 : 0 < w2)
    (hne : s1 * w2 - s2 * w1 ≠ 0) (hne1 : QR ≠ 0)
    (eQR : QR = (s1 - s2) / (s1 * w2 - s2 * w1)) :
    (-w2) * deriv (fun w2 ↦ (s1 - s2) / (s1 * w2 - s2 * w1)) w2 / QR = s1 * w2 / (s1 * w2 - s2 * w1) := by
  subst eQR
  have hder : HasDerivAt (fun w2 ↦ (s1 - s2) / (s1 * w2 - s2 * w1)) _ w2 :=
    (hasDerivAt_const _ (s1 - s2)).fun_div (((hasDerivAt_id' _).const_mul s1).sub_const (s2 * w1)) hne
  rw [hder.deriv]
  grind

end DiffusionCoefficientAndRecombinationVelocityFrom
